import Mathlib

/-!
# Leveller and copper depletion in a via during copper plating

A cylindrical via of radius a and depth hd is plated with copper on wall and floor. Copper ions and leveller enter by steady diffusion (coefficients D_c, D_l) from the mouth, z = 0, where their concentrations are c₀ and l₀. The metal consumes leveller at the rate k_l·l per unit area, and growth is proportional to c/(1 + K·l), with c and l the local concentrations and K the inhibition constant.

The leveller profile contains w = √(2k_l/(a·D_l)). For the growth ratio, bl = K·l₀, uc = i₀/(n·F·D_c·c₀) and vl = k_l/D_l, where i₀ is the current density at the mouth, n = 2 the electrons per ion and F the Faraday constant. The length g = z + (2·hd·z − z²)/a belongs to a fixed depth z > 0. The factor s scales both depletions, so that c/c₀ = 1 − s·uc·g and l/l₀ = 1 − s·vl·g.
-/

open Real

namespace LevellerAndCopperDepletionInA

/-- At the floor, the derivative of the relative leveller concentration with respect to z is −a·w²/2, which equals −k_l/D_l, times the relative concentration there. -/
theorem leveller_profile_satisfies_floor_condition (a hd w : ℝ) (ha : 0 < a) (hhd : 0 < hd) (hw : 0 < w) :
    deriv (fun z ↦ (cosh (w * (hd - z)) + a * w / 2 * sinh (w * (hd - z))) / (cosh (w * hd) + a * w / 2 * sinh (w * hd))) hd = (-a) * w ^ 2 / 2 * ((cosh (w * (hd - hd)) + a * w / 2 * sinh (w * (hd - hd))) / (cosh (w * hd) + a * w / 2 * sinh (w * hd))) := by
  have hder : HasDerivAt (fun z ↦ (cosh (w * (hd - z)) + a * w / 2 * sinh (w * (hd - z))) / (cosh (w * hd) + a * w / 2 * sinh (w * hd))) _ hd :=
    ((((hasDerivAt_id' _).const_sub hd).const_mul w).cosh.fun_add ((((hasDerivAt_id' _).const_sub hd).const_mul w).sinh.const_mul (a * w / 2))).div_const (cosh (w * hd) + a * w / 2 * sinh (w * hd))
  rw [hder.deriv]
  simp
  ring

/-- The ratio of growth at a given depth to growth at the mouth has the derivative g·(vl·bl/(1 + bl) − uc) with respect to the depletion scale s at s = 0. -/
theorem growth_ratio_deriv_at_zero_depletion (bl uc vl g : ℝ) (hbl : 0 < bl) (huc : 0 < uc) (hvl : 0 < vl) (hg : 0 < g)
    (hne : 1 + bl * (1 - 0 * vl * g) ≠ 0) :
    deriv (fun s ↦ (1 - s * uc * g) * (1 + bl) / (1 + bl * (1 - s * vl * g))) 0 = g * (vl * bl / (1 + bl) - uc) := by
  have hder : HasDerivAt (fun s ↦ (1 - s * uc * g) * (1 + bl) / (1 + bl * (1 - s * vl * g))) _ 0 :=
    (((((hasDerivAt_id' _).mul_const uc).mul_const g).const_sub 1).mul_const (1 + bl)).fun_div ((((((hasDerivAt_id' _).mul_const vl).mul_const g).const_sub 1).const_mul bl).const_add 1) (by positivity)
  rw [hder.deriv]
  grind

end LevellerAndCopperDepletionInA
